import Mathlib

/-!
# Slope derivative and Legendre transform of a crystal's anisotropic surface free energy

A crystal has the surface free energy per area γ(θ) = gs + bs·sin θ, where θ is the angle between the outward surface normal and the z axis, and gs and bs are positive constants. On the upper surface, with height z above the horizontal plane, p = |∇z| = tan θ is the magnitude of the slope; here p > 0. The surface free energy per projected horizontal area is then gs·√(1 + p²) + bs·p, and f1 is its value at p.

For the equilibrium shape at fixed volume, the derivative of this energy with respect to p is proportional to the distance of the surface point from the z axis. The energy minus p times this derivative is proportional to the point's height above the crystal's centre, with the same factor.
-/

open Real

namespace SlopeDerivativeAndLegendreTransformOf

/-- At a slope p > 0, the derivative of the surface free energy per projected area with respect to p is gs·p/√(1 + p²) + bs. -/
theorem deriv_projected_surface_energy (p gs bs : ℝ) (hp : 0 < p) (hgs : 0 < gs) (hbs : 0 < bs) :
    deriv (fun p ↦ gs * √(1 + p ^ 2) + bs * p) p = gs * p / √(1 + p ^ 2) + bs := by
  have hder : HasDerivAt (fun p ↦ gs * √(1 + p ^ 2) + bs * p) _ p :=
    (((((hasDerivAt_id' _).fun_pow 2).const_add 1).sqrt (by positivity)).const_mul gs).fun_add ((hasDerivAt_id' _).const_mul bs)
  rw [hder.deriv]
  ring

/-- At a slope p > 0, the surface free energy per projected area minus p times its derivative with respect to p equals gs/√(1 + p²). -/
theorem projected_surface_energy_sub_slope_mul_deriv (p gs bs f1 : ℝ) (hp : 0 < p) (hgs : 0 < gs) (hbs : 0 < bs)
    (ef1 : f1 = gs * √(1 + p ^ 2) + bs * p) :
    f1 - p * deriv (fun p ↦ gs * √(1 + p ^ 2) + bs * p) p = gs / √(1 + p ^ 2) := by
  subst ef1
  have hder : HasDerivAt (fun p ↦ gs * √(1 + p ^ 2) + bs * p) _ p :=
    (((((hasDerivAt_id' _).fun_pow 2).const_add 1).sqrt (by positivity)).const_mul gs).fun_add ((hasDerivAt_id' _).const_mul bs)
  rw [hder.deriv]
  grind

end SlopeDerivativeAndLegendreTransformOf
